import Mathlib

/-!
# Luminous efficacy of Gaussian lines and the Planck spectrum

The luminous efficacy of radiation is proportional to the integral over wavelength of a source's spectrum, normalised to unit power, times the photopic weight. The weight is modelled as a Gaussian in the wavelength u, with centre d and standard deviation m. Two sources are considered.

The first is a spectral line that is Gaussian in wavelength, with centre b and standard deviation s; its variance s² is also written q.

The second is a thermal source with a Planck spectrum. Here z = hc/(λk_BT), with wavelength λ and temperature T, and the radiated power per unit interval of ln λ is proportional to z⁴/(e^z − 1) at fixed temperature. The symbol gz stands for z/(1 − e^(−z)).
-/

open Real

namespace LuminousEfficacyOfGaussianLinesAnd

/-- The squared distances of the wavelength u from the line centre and from the weight centre, each divided by the respective variance, add up to a single square in u plus a term independent of u. The single square is centred at (bm² + ds²)/(s² + m²) and divided by the variance s²m²/(s² + m²). -/
theorem line_and_weight_quadratics_complete_square (u b d s m : ℝ) (hu : 0 < u) (hb : 0 < b) (hd : 0 < d) (hs : 0 < s) (hm : 0 < m) :
    (u - b) ^ 2 / s ^ 2 + (u - d) ^ 2 / m ^ 2 = (u - (b * m ^ 2 + d * s ^ 2) / (s ^ 2 + m ^ 2)) ^ 2 * (s ^ 2 + m ^ 2) / (s ^ 2 * m ^ 2) + (b - d) ^ 2 / (s ^ 2 + m ^ 2) := by
  field_simp
  ring

/-- For a Gaussian line, the derivative with respect to the line variance q of the q-dependent part of the logarithm of the efficacy is ((b − d)² − (m² + q)) / (2(m² + q)²). -/
theorem deriv_log_line_efficacy_wrt_variance (b d m q : ℝ) (hb : 0 < b) (hd : 0 < d) (hm : 0 < m) (hq : 0 < q) :
    deriv (fun q ↦ (-log (m ^ 2 + q)) / 2 - (b - d) ^ 2 / (2 * (m ^ 2 + q))) q = ((b - d) ^ 2 - (m ^ 2 + q)) / (2 * (m ^ 2 + q) ^ 2) := by
  have hder : HasDerivAt (fun q ↦ (-log (m ^ 2 + q)) / 2 - (b - d) ^ 2 / (2 * (m ^ 2 + q))) _ q :=
    ((((hasDerivAt_id' _).const_add (m ^ 2)).log (by positivity)).fun_neg.div_const 2).fun_sub ((hasDerivAt_const _ ((b - d) ^ 2)).fun_div (((hasDerivAt_id' _).const_add (m ^ 2)).const_mul 2) (by positivity))
  rw [hder.deriv]
  field_simp
  ring

/-- The logarithmic derivative of the Planck factor z⁴/(e^z − 1), taken with respect to ln z, equals 4 − z/(1 − e^(−z)). -/
theorem planck_factor_logarithmic_derivative (z : ℝ) (hz : 0 < z) (hne : exp z - 1 ≠ 0) (hne1 : 1 - exp (-z) ≠ 0) :
    z * deriv (fun z ↦ log (z ^ 4 / (exp z - 1))) z = 4 - z / (1 - exp (-z)) := by
  have hder : HasDerivAt (fun z ↦ log (z ^ 4 / (exp z - 1))) _ z :=
    (((hasDerivAt_id' _).fun_pow 4).fun_div ((hasDerivAt_id' _).exp.sub_const 1) hne).log (by positivity)
  rw [hder.deriv]
  simp only [Real.exp_add, Real.exp_sub, Real.exp_neg]
  field_simp
  ring

/-- The derivative of z/(1 − e^(−z)) with respect to z, multiplied by z, equals gz(1 + z − gz). -/
theorem z_mul_deriv_g_eq (z gz : ℝ) (hz : 0 < z) (hne : 1 - exp (-z) ≠ 0) (egz : gz = z / (1 - exp (-z))) :
    z * deriv (fun z ↦ z / (1 - exp (-z))) z = gz * (1 + z - gz) := by
  subst egz
  have hder : HasDerivAt (fun z ↦ z / (1 - exp (-z))) _ z :=
    (hasDerivAt_id' _).fun_div ((hasDerivAt_id' _).fun_neg.exp.const_sub 1) hne
  rw [hder.deriv]
  field_simp
  ring

end LuminousEfficacyOfGaussianLinesAnd
